import Mathlib

/-!
# Electron-beam heating of a resist film: error propagation with a calibration pulse

An electron beam heats a resist film. No heat leaves the film, all deposited energy becomes heat, and the stopping term Ssym (mean energy deposited per unit depth per incident electron) and the heat capacity per volume are constant. Doses are charges per area. Three exposures with doses a1, a2, a3 give temperature rises b1, b2, b3; a least-squares line through the origin gives the rise per dose, gg. A separate pulse releases the heat us per volume and warms the film by tht, so the heat capacity per volume is us/tht and Ssym = chg·gg·us/tht, with chg the elementary charge. The standard errors of gg and tht are eg and et, their errors are independent, and doses and us are error-free. The predicted rise at the dose named dose is dose·Ssym/(chg·us/tht).
-/

open Real

namespace ElectronBeamHeatingOfAResist

/-- The squared derivatives of the least-squares slope with respect to the three measured temperature rises add up to one over the sum of the squared doses. -/
theorem sum_sq_fitted_slope_sensitivities (a1 a2 a3 b1 b2 b3 : ℝ) (ha1 : 0 < a1) (ha2 : 0 < a2) (ha3 : 0 < a3) (hb1 : 0 < b1)
    (hb2 : 0 < b2) (hb3 : 0 < b3) :
    (deriv (fun b1 ↦ (a1 * b1 + a2 * b2 + a3 * b3) / (a1 ^ 2 + a2 ^ 2 + a3 ^ 2)) b1) ^ 2 + (deriv (fun b2 ↦ (a1 * b1 + a2 * b2 + a3 * b3) / (a1 ^ 2 + a2 ^ 2 + a3 ^ 2)) b2) ^ 2 + (deriv (fun b3 ↦ (a1 * b1 + a2 * b2 + a3 * b3) / (a1 ^ 2 + a2 ^ 2 + a3 ^ 2)) b3) ^ 2 = 1 / (a1 ^ 2 + a2 ^ 2 + a3 ^ 2) := by
  have hder1 : HasDerivAt (fun b1 ↦ (a1 * b1 + a2 * b2 + a3 * b3) / (a1 ^ 2 + a2 ^ 2 + a3 ^ 2)) _ b1 :=
    ((((hasDerivAt_id' _).const_mul a1).add_const (a2 * b2)).add_const (a3 * b3)).div_const (a1 ^ 2 + a2 ^ 2 + a3 ^ 2)
  have hder2 : HasDerivAt (fun b2 ↦ (a1 * b1 + a2 * b2 + a3 * b3) / (a1 ^ 2 + a2 ^ 2 + a3 ^ 2)) _ b2 :=
    ((((hasDerivAt_id' _).const_mul a2).const_add (a1 * b1)).add_const (a3 * b3)).div_const (a1 ^ 2 + a2 ^ 2 + a3 ^ 2)
  have hder3 : HasDerivAt (fun b3 ↦ (a1 * b1 + a2 * b2 + a3 * b3) / (a1 ^ 2 + a2 ^ 2 + a3 ^ 2)) _ b3 :=
    (((hasDerivAt_id' _).const_mul a3).const_add (a1 * b1 + a2 * b2)).div_const (a1 ^ 2 + a2 ^ 2 + a3 ^ 2)
  rw [hder1.deriv, hder2.deriv, hder3.deriv]
  field_simp

/-- The first-order relative variance of the energy deposited per unit depth per electron is the sum of the squared relative errors of the rise per dose and of the calibration temperature rise. -/
theorem deposited_energy_relative_variance (chg gg tht us eg et Ssym : ℝ) (hchg : 0 < chg) (hgg : 0 < gg) (htht : 0 < tht)
    (hus : 0 < us) (heg : 0 < eg) (het : 0 < et) (eSsym : Ssym = chg * gg * us / tht) :
    ((deriv (fun gg ↦ chg * gg * us / tht) gg * eg) ^ 2 + (deriv (fun tht ↦ chg * gg * us / tht) tht * et) ^ 2) / Ssym ^ 2 = (eg / gg) ^ 2 + (et / tht) ^ 2 := by
  subst eSsym
  have hder1 : HasDerivAt (fun gg ↦ chg * gg * us / tht) _ gg :=
    (((hasDerivAt_id' _).const_mul chg).mul_const us).div_const tht
  have hder2 : HasDerivAt (fun tht ↦ chg * gg * us / tht) _ tht :=
    (hasDerivAt_const _ (chg * gg * us)).fun_div (hasDerivAt_id' _) (by positivity)
  rw [hder1.deriv, hder2.deriv]
  field_simp
  ring

/-- At fixed rise per dose, the derivative of the predicted temperature rise with respect to the calibration temperature rise is zero. -/
theorem deriv_predicted_rise_calibration_eq_zero (dose chg gg tht us : ℝ) (hdose : 0 < dose) (hchg : 0 < chg) (hgg : 0 < gg)
    (htht : 0 < tht) (hus : 0 < us) :
    deriv (fun tht ↦ dose * (chg * gg * us / tht) / (chg * us / tht)) tht = 0 := by
  have hder : HasDerivAt (fun tht ↦ dose * (chg * gg * us / tht) / (chg * us / tht)) _ tht :=
    (((hasDerivAt_const _ (chg * gg * us)).fun_div (hasDerivAt_id' _) (by positivity)).const_mul dose).fun_div ((hasDerivAt_const _ (chg * us)).fun_div (hasDerivAt_id' _) (by positivity)) (by positivity)
  rw [hder.deriv]
  ring

/-- The derivative of the predicted temperature rise with respect to the rise per dose equals the dose. -/
theorem deriv_predicted_rise_slope_eq_dose (dose chg gg tht us : ℝ) (hdose : 0 < dose) (hchg : 0 < chg) (hgg : 0 < gg)
    (htht : 0 < tht) (hus : 0 < us) :
    deriv (fun gg ↦ dose * (chg * gg * us / tht) / (chg * us / tht)) gg = dose := by
  have hder : HasDerivAt (fun gg ↦ dose * (chg * gg * us / tht) / (chg * us / tht)) _ gg :=
    (((((hasDerivAt_id' _).const_mul chg).mul_const us).div_const tht).const_mul dose).div_const (chg * us / tht)
  rw [hder.deriv]
  field_simp

end ElectronBeamHeatingOfAResist
